import Mathlib

/-!
# Long-wavelength exchange kernel of the electron gas and the plasmon dispersion

A spin-unpolarised three-dimensional electron gas at zero temperature (Hartree atomic units) has Fermi wave number kf and density n = kf³/(3π²). At wave number q ≪ kf and frequency ω, with s = ω/(q·kf), the exchange kernel is f_x = χ₁/χ₀². The free response is χ₀ = kf(s·Ls−2)/(2π²), its first-order interaction correction is χ₁ = Js/(8π³), and Ls = ln((s+1)/(s−1)); these real forms apply for s > 1. Phi is f_x divided by −π/kf². x and y are direction cosines of Fermi-surface momenta along the wave vector. With A(x) = s/(s−x) + ln((s−x)/(s−1)), Ap is A(1) and Am is A(−1). SA, SA2 and Js are the integrals of A, A² and 2(A−Am)(Ap−A) over [−1,1]; the closed forms of SA and SA2 are assumed. Through order q², the plasmon obeys ω² = 4πn + (3kf²/5 + n·f_x)q².
-/

open Real

namespace LongWavelengthExchangeKernelOfThe

/-- For a = 1 − xy and b² = (1 − x²)(1 − y²), the radicand a² − b² in the azimuthal average of the Coulomb interaction on the Fermi sphere equals (x − y)². -/
theorem azimuthal_average_radicand_eq_cosine_difference_sq (x y : ℝ) :
    (1 - x * y) ^ 2 - (1 - x ^ 2) * (1 - y ^ 2) = (x - y) ^ 2 := by
  ring

/-- In χ₁, two Fermi-surface factors q·kf²/(4π²) times the Coulomb factor 2π/kf², divided by (q·kf)² from the energy denominators, give 1/(8π³). -/
theorem first_order_response_prefactor_independent_of_q_and_kf (q kf : ℝ) (hq : 0 < q) (hkf : 0 < kf) :
    (q * kf ^ 2 / (4 * π ^ 2)) ^ 2 * (2 * π / kf ^ 2) / (q * kf) ^ 2 = 1 / (8 * π ^ 3) := by
  field_simp
  ring

/-- For real s > 0 with s ≠ 1 and s ≠ x, the derivative of A(x) = s/(s − x) + ln((s − x)/(s − 1)) with respect to x is x/(s − x)². -/
theorem deriv_of_angular_antiderivative (x s : ℝ) (hs : 0 < s) (hne : s - x ≠ 0) (hne1 : s - 1 ≠ 0) (hne2 : (s - x) ^ 2 ≠ 0) :
    deriv (fun x ↦ s / (s - x) + log ((s - x) / (s - 1))) x = x / (s - x) ^ 2 := by
  have hder : HasDerivAt (fun x ↦ s / (s - x) + log ((s - x) / (s - 1))) _ x :=
    ((hasDerivAt_const _ s).fun_div ((hasDerivAt_id' _).const_sub s) hne).fun_add ((((hasDerivAt_id' _).const_sub s).div_const (s - 1)).log (by positivity))
  rw [hder.deriv]
  field_simp
  ring

/-- Given the closed forms of Ap, Am, SA and SA2 for s > 0, s ≠ 1, the combination 2[(Ap + Am)·SA − SA2 − 2·Ap·Am] equals Js = 4[(3s³ − 2s)·Ls − 6s² + 2]/(s² − 1). -/
theorem angular_integral_closed_form_from_parts (s Ls Am Ap Js SA SA2 : ℝ) (hs : 0 < s) (hne : s - 1 ≠ 0) (hne1 : s ^ 2 - 1 ≠ 0)
    (eLs : Ls = log ((s + 1) / (s - 1))) (eAm : Am = s / (s + 1) + Ls)
    (eAp : Ap = s / (s - 1))
    (eJs : Js = 4 * ((3 * s ^ 3 - 2 * s) * Ls - 6 * s ^ 2 + 2) / (s ^ 2 - 1))
    (eSA : SA = (2 * s + 1) * Ls - 2)
    (eSA2 : SA2 = 2 * s ^ 2 / (s ^ 2 - 1) + (2 * s + 1) * Ls ^ 2 - 2 * (s + 1) * Ls + 4) :
    2 * ((Ap + Am) * SA - SA2 - 2 * Ap * Am) = Js := by
  subst eSA2 eSA eJs eAp eAm eLs
  field_simp
  ring

/-- With the closed form of Js, for s > 0 and nonzero denominators, the quotient χ₁/χ₀² equals −π·Phi/kf², where Phi = 2[6s² − 2 − (3s³ − 2s)·Ls]/[(s² − 1)(s·Ls − 2)²]. -/
theorem exchange_kernel_closed_form (kf s Ls Js Phi : ℝ) (hkf : 0 < kf) (hs : 0 < s) (hne : s - 1 ≠ 0) (hne1 : s ^ 2 - 1 ≠ 0)
    (hne2 : (s ^ 2 - 1) * (s * Ls - 2) ^ 2 ≠ 0)
    (hne3 : (kf * (s * Ls - 2) / (2 * π ^ 2)) ^ 2 ≠ 0) (eLs : Ls = log ((s + 1) / (s - 1)))
    (eJs : Js = 4 * ((3 * s ^ 3 - 2 * s) * Ls - 6 * s ^ 2 + 2) / (s ^ 2 - 1))
    (ePhi : Phi = 2 * (6 * s ^ 2 - 2 - (3 * s ^ 3 - 2 * s) * Ls) / ((s ^ 2 - 1) * (s * Ls - 2) ^ 2)) :
    Js / (8 * π ^ 3) / (kf * (s * Ls - 2) / (2 * π ^ 2)) ^ 2 = (-π) * Phi / kf ^ 2 := by
  subst ePhi eJs eLs
  field_simp
  ring

/-- With the high-frequency value f_x = −3π/(5kf²) inserted, the coefficient 3kf²/5 + n·f_x of q² in the squared plasmon frequency equals (3kf²/5)[1 − 1/(3π·kf)]. -/
theorem plasmon_coefficient_with_high_frequency_kernel (kf : ℝ) (hkf : 0 < kf) :
    3 * kf ^ 2 / 5 + kf ^ 3 / (3 * π ^ 2) * ((-3) * π / (5 * kf ^ 2)) = 3 * kf ^ 2 / 5 * (1 - 1 / (3 * π * kf)) := by
  field_simp
  ring

/-- With the static value f_x = −π/kf² inserted instead, the coefficient 3kf²/5 + n·f_x equals (3kf²/5)[1 − (5/3)/(3π·kf)], so the exchange correction is multiplied by 5/3. -/
theorem plasmon_coefficient_with_static_kernel (kf : ℝ) (hkf : 0 < kf) :
    3 * kf ^ 2 / 5 + kf ^ 3 / (3 * π ^ 2) * ((-π) / kf ^ 2) = 3 * kf ^ 2 / 5 * (1 - 5 / 3 / (3 * π * kf)) := by
  field_simp
  ring

end LongWavelengthExchangeKernelOfThe
